import Mathlib

/-!
# Order of the DNQ-free fraction in a partially esterified photoresist ballast

Each ballast molecule in a photoresist has n hydroxyl sites, each independently esterified with diazonaphthoquinone (DNQ) with probability x, giving nx esters on average. Each ester independently survives exposure with probability m; u = 1−m is the photolysed fraction. The expected fraction of molecules with no intact DNQ, including those never esterified, is F = (1−xm)ⁿ = (1−x+xu)ⁿ. Thus ln F = n·log(1−xm), where log is the natural logarithm. The local order of F is s = d(ln F)/d(ln u) = −(1−m)·d(ln F)/dm. For photolysis that is first order in the dose E, with constant C > 0, m = exp(−z), where z = CE is the dimensionless dose. The theorems take these expressions for F as given. Where n is a variable, it is treated as a positive real number.
-/

open Real

namespace OrderOfTheDnqFreeFraction

/-- For positive x, m and n with 1−xm ≠ 0, the local order −(1−m)·d(ln F)/dm equals nx(1−m)/(1−xm). -/
theorem local_order_formula (x m n : ℝ) (hx : 0 < x) (hm : 0 < m) (hn : 0 < n) (hne : 1 - x * m ≠ 0) :
    (-(1 - m)) * deriv (fun m ↦ n * log (1 - x * m)) m = n * x * (1 - m) / (1 - x * m) := by
  have hder : HasDerivAt (fun m ↦ n * log (1 - x * m)) _ m :=
    ((((hasDerivAt_id' _).const_mul x).const_sub 1).log hne).const_mul n
  rw [hder.deriv]
  ring

/-- The number of hydroxyl sites n minus the local order s = nx(1−m)/(1−xm) equals n(1−x)/(1−xm), for positive x, m and n with 1−xm ≠ 0. -/
theorem site_count_minus_local_order (x m n : ℝ) (hx : 0 < x) (hm : 0 < m) (hn : 0 < n) (hne : 1 - x * m ≠ 0) :
    n - n * x * (1 - m) / (1 - x * m) = n * (1 - x) / (1 - x * m) := by
  field_simp
  ring

/-- The mean initial number of esters nx minus the local order s equals nx(1−x)m/(1−xm), for positive x, m and n with 1−xm ≠ 0. -/
theorem mean_ester_count_minus_local_order (x m n : ℝ) (hx : 0 < x) (hm : 0 < m) (hn : 0 < n) (hne : 1 - x * m ≠ 0) :
    n * x - n * x * (1 - m) / (1 - x * m) = n * x * (1 - x) * m / (1 - x * m) := by
  field_simp
  ring

/-- The derivative of the local order s with respect to the surviving DNQ fraction m is −nx(1−x)/(1−xm)², for positive x, m and n with 1−xm ≠ 0. -/
theorem local_order_derivative_in_surviving_fraction (x m n : ℝ) (hx : 0 < x) (hm : 0 < m) (hn : 0 < n) (hne : 1 - x * m ≠ 0)
    (hne1 : (1 - x * m) ^ 2 ≠ 0) :
    deriv (fun m ↦ n * x * (1 - m) / (1 - x * m)) m = (-n) * x * (1 - x) / (1 - x * m) ^ 2 := by
  have hder : HasDerivAt (fun m ↦ n * x * (1 - m) / (1 - x * m)) _ m :=
    (((hasDerivAt_id' _).const_sub 1).const_mul (n * x)).fun_div (((hasDerivAt_id' _).const_mul x).const_sub 1) hne
  rw [hder.deriv]
  ring

/-- For six hydroxyl sites and x > 0, the derivative of F = (1−x+xu)⁶ with respect to the photolysed fraction u is 6x(1−x)⁵ at u = 0. -/
theorem initial_slope_of_dnq_free_fraction_six_sites (x : ℝ) (hx : 0 < x) :
    deriv (fun u ↦ (1 - x + x * u) ^ 6) 0 = 6 * x * (1 - x) ^ 5 := by
  have hder : HasDerivAt (fun u ↦ (1 - x + x * u) ^ 6) _ 0 :=
    (((hasDerivAt_id' _).const_mul x).const_add (1 - x)).fun_pow 6
  rw [hder.deriv]
  ring

/-- With m = exp(−z), the order in dose z·d(ln F)/dz equals nxz·exp(−z)/(1−x·exp(−z)), for positive x, n and z and a non-zero denominator. -/
theorem order_in_dose_formula (x n z : ℝ) (hx : 0 < x) (hn : 0 < n) (hz : 0 < z) (hne : 1 - x * exp (-z) ≠ 0) :
    z * deriv (fun z ↦ n * log (1 - x * exp (-z))) z = n * x * z * exp (-z) / (1 - x * exp (-z)) := by
  have hder : HasDerivAt (fun z ↦ n * log (1 - x * exp (-z))) _ z :=
    ((((hasDerivAt_id' _).fun_neg.exp.const_mul x).const_sub 1).log hne).const_mul n
  rw [hder.deriv]
  ring

end OrderOfTheDnqFreeFraction
